import Mathlib

/-!
# Soot boundary of a C–H–O gas over graphite: slope and O:H ratio

The ideal gases H₂, CO, CO₂, H₂O and CH₄ are in equilibrium with graphite (carbon activity 1) at fixed temperature and total pressure P. With standard pressure p₀, let v = √(p(O₂)/p₀) and w = p(H₂)/p₀. The constants k1, k2, k3, k4 are the equilibrium constants of C + ½O₂ → CO, C + O₂ → CO₂, H₂ + ½O₂ → H₂O and C + 2H₂ → CH₄. All six quantities are positive. By mass action, these products have pressures k1·v, k2·v², k3·v·w and k4·w² in units of p₀. Neglecting O₂ itself, the pressure sum is

F(v, w) = w + k1·v + k2·v² + k3·v·w + k4·w²,

and the curve F = P/p₀ is the soot boundary. The numbers of oxygen and hydrogen atoms in the gas are proportional to N_O = k1·v + 2·k2·v² + k3·v·w and N_H = 2·(1 + k3·v)·w + 4·k4·w².
-/

open Real

namespace SootBoundaryOfACH

/-- Where ∂F/∂w is nonzero, the quotient −(∂F/∂v)/(∂F/∂w), which is the implicit-differentiation expression for the slope dw/dv of the soot boundary, equals −(k1 + 2·k2·v + k3·w)/(1 + k3·v + 2·k4·w). -/
theorem soot_boundary_slope_from_partial_derivatives (k1 k2 k3 k4 v w : ℝ) (hk1 : 0 < k1) (hk2 : 0 < k2) (hk3 : 0 < k3) (hk4 : 0 < k4)
    (hv : 0 < v) (hw : 0 < w)
    (hne : deriv (fun w ↦ w + k1 * v + k2 * v ^ 2 + k3 * v * w + k4 * w ^ 2) w ≠ 0) :
    (-deriv (fun v ↦ w + k1 * v + k2 * v ^ 2 + k3 * v * w + k4 * w ^ 2) v) / deriv (fun w ↦ w + k1 * v + k2 * v ^ 2 + k3 * v * w + k4 * w ^ 2) w = (-(k1 + 2 * k2 * v + k3 * w)) / (1 + k3 * v + 2 * k4 * w) := by
  have hder1 : HasDerivAt (fun v ↦ w + k1 * v + k2 * v ^ 2 + k3 * v * w + k4 * w ^ 2) _ v :=
    (((((hasDerivAt_id' _).const_mul k1).const_add w).fun_add (((hasDerivAt_id' _).fun_pow 2).const_mul k2)).fun_add (((hasDerivAt_id' _).const_mul k3).mul_const w)).add_const (k4 * w ^ 2)
  have hder2 : HasDerivAt (fun w ↦ w + k1 * v + k2 * v ^ 2 + k3 * v * w + k4 * w ^ 2) _ w :=
    ((((hasDerivAt_id' _).add_const (k1 * v)).add_const (k2 * v ^ 2)).fun_add ((hasDerivAt_id' _).const_mul (k3 * v))).fun_add (((hasDerivAt_id' _).fun_pow 2).const_mul k4)
  rw [hder1.deriv, hder2.deriv]
  ring

/-- The oxygen-to-hydrogen atom ratio N_O/N_H of the gas can be written as ((k1 + 2·k2·v)/w + k3)/((2 + 4·k4·w)/v + 2·k3). -/
theorem oxygen_to_hydrogen_atom_ratio (k1 k2 k3 k4 v w : ℝ) (hk1 : 0 < k1) (hk2 : 0 < k2) (hk3 : 0 < k3) (hk4 : 0 < k4)
    (hv : 0 < v) (hw : 0 < w) :
    (k1 * v + 2 * k2 * v ^ 2 + k3 * v * w) / (2 * (1 + k3 * v) * w + 4 * k4 * w ^ 2) = ((k1 + 2 * k2 * v) / w + k3) / ((2 + 4 * k4 * w) / v + 2 * k3) := by
  field_simp
  ring

end SootBoundaryOfACH
